import Mathlib

/-!
# Potential fluctuations from random charge at a semiconductor–dielectric interface

Charges ±q sit at random, independent places on the plane z = 0 between a depleted semiconductor and a dielectric. The dielectric has thickness d and absolute permittivity e1, and ends at a metal gate at z = d. A potential wave of wave number kk along the interface has the profile sinh(kk·(d − z))/sinh(kk·d) in the dielectric, which is 1 at the interface and 0 at the gate.

For the variance of the interface potential, the response to a charge wave of wave number k is modelled as 1/(C + εk), and only waves with k < K are kept. Here C is the total capacitance per area seen from the interface, and ε is the sum of the two layers' absolute permittivities. With x = εK/C and N charges per area, the variance in units of q²N/(2πε²) is ln(1 + x) − x/(1 + x).
-/

open Real

namespace PotentialFluctuationsFromRandomChargeAt

/-- On the dielectric side of the interface, the normal displacement per unit potential amplitude is e1·kk·coth(kk·d) for the given profile. -/
theorem displacement_amplitude_at_interface (kk d e1 : ℝ) (hkk : 0 < kk) (hd : 0 < d) (he1 : 0 < e1) :
    (-e1) * deriv (fun z ↦ sinh (kk * (d - z)) / sinh (kk * d)) 0 = e1 * kk / tanh (kk * d) := by
  have hder : HasDerivAt (fun z ↦ sinh (kk * (d - z)) / sinh (kk * d)) _ 0 :=
    (((hasDerivAt_id' _).const_sub d).const_mul kk).sinh.div_const (sinh (kk * d))
  rw [hder.deriv]
  simp only [Real.sinh_eq, Real.cosh_eq, Real.tanh_eq_sinh_div_cosh]
  field_simp
  ring

/-- The derivative of the scaled variance ln(1 + x) − x/(1 + x) with respect to ln x is (x/(1 + x))². -/
theorem variance_derivative_wrt_log_cutoff (x : ℝ) (hx : 0 < x) :
    x * deriv (fun x ↦ log (1 + x) - x / (1 + x)) x = (x / (1 + x)) ^ 2 := by
  have hder : HasDerivAt (fun x ↦ log (1 + x) - x / (1 + x)) _ x :=
    (((hasDerivAt_id' _).const_add 1).log (by positivity)).fun_sub ((hasDerivAt_id' _).fun_div ((hasDerivAt_id' _).const_add 1) (by positivity))
  rw [hder.deriv]
  field_simp
  ring

end PotentialFluctuationsFromRandomChargeAt
